import Mathlib

/-!
# Scaled thermal resistance of an insulated spherical heater

A spherical heater core of radius r₁ is covered with magnesia of uniform conductivity k out to radius r, where a thin sheath meets the air. Heat flows radially in a steady state and leaves the surface by convection alone, with coefficient h(r) = h₁ (r/r₁)^(−1/2), so h₁ is its value at r₁. The sheath has no thickness, and neither it nor the contacts have thermal resistance.

In the theorems, z = √(r₁/r), so z = 1 is the bare core, and b = h₁r₁/k. The total thermal resistance R between core and air, multiplied by 4πk r₁, gives the scaled resistance 1 − z² + z³/b. Its value for the bare core is 1/b.
-/

open Real

namespace ScaledThermalResistanceOfAnInsulated

/-- At z = 2b/3, the scaled resistance of the insulated sphere equals 1 − 4b²/27. -/
theorem scaled_resistance_at_two_thirds_b (b : ℝ) (hb : 0 < b) :
    1 - (2 * b / 3) ^ 2 + (2 * b / 3) ^ 3 / b = 1 - 4 * b ^ 2 / 27 := by
  field_simp
  ring

/-- The scaled resistance of the insulated sphere minus that of the bare core equals (z − 1)(z² + (1 − b)(z + 1))/b. -/
theorem scaled_resistance_sub_bare_value_factorization (z b : ℝ) (hz : 0 < z) (hb : 0 < b) :
    1 - z ^ 2 + z ^ 3 / b - 1 / b = (z - 1) * (z ^ 2 + (1 - b) * (z + 1)) / b := by
  field_simp
  ring

end ScaledThermalResistanceOfAnInsulated
